import Mathlib

/-!
# Accommodation and heat transfer through a gas-filled gap

A monatomic gas fills the narrow gap between a wafer and its chuck and carries all the heat between them. Both surfaces have the accommodation coefficient a. The conductance h is the heat flux divided by the temperature difference between the two surfaces, in linear response. The premise is that the surface and gas resistances add: 1/h = (2 − a)/(a·g) + r. Here g = 2·k_B·p/√(2π·m·k_B·T) is the free-molecular conductance at full accommodation, with gas pressure p, molecular mass m and mean surface temperature T. The gas resistance r = d/κ is the gap width d divided by the gas conductivity κ. Derivatives are taken with respect to a, with g and r held fixed.
-/

open Real

namespace AccommodationAndHeatTransferThroughA

/-- The ratio of the conductance h to its weak-accommodation form a·g/2, continued to a = 0, has the derivative (1 − g·r)/2 with respect to a there. -/
theorem deriv_conductance_ratio_at_zero_accommodation (g r : ℝ) (hg : 0 < g) (hr : 0 < r) (hne : 2 - 0 + 0 * g * r ≠ 0) :
    deriv (fun a ↦ 2 * g / (2 - a + a * g * r) / g) 0 = (1 - g * r) / 2 := by
  have hder : HasDerivAt (fun a ↦ 2 * g / (2 - a + a * g * r) / g) _ 0 :=
    ((hasDerivAt_const _ (2 * g)).fun_div (((hasDerivAt_id' _).const_sub 2).fun_add (((hasDerivAt_id' _).mul_const g).mul_const r)) (by positivity)).div_const g
  rw [hder.deriv]
  field_simp
  ring

/-- At full accommodation, a = 1, the derivative of ln h with respect to a is 2/(1 + g·r). -/
theorem deriv_log_conductance_at_full_accommodation (g r : ℝ) (hg : 0 < g) (hr : 0 < r) (hne : 2 - 1 + 1 * g * r ≠ 0) :
    deriv (fun a ↦ log (a * g / (2 - a + a * g * r))) 1 = 2 / (1 + g * r) := by
  have hder : HasDerivAt (fun a ↦ log (a * g / (2 - a + a * g * r))) _ 1 :=
    (((hasDerivAt_id' _).mul_const g).fun_div (((hasDerivAt_id' _).const_sub 2).fun_add (((hasDerivAt_id' _).mul_const g).mul_const r)) (by positivity)).log (by positivity)
  rw [hder.deriv]
  field_simp
  ring

/-- The derivative of the total thermal resistance 1/h with respect to the accommodation coefficient a, multiplied by a, equals −2/(a·g). -/
theorem accommodation_mul_deriv_total_resistance (g r a : ℝ) (hg : 0 < g) (hr : 0 < r) (ha : 0 < a) :
    a * deriv (fun a ↦ (2 - a) / (a * g) + r) a = (-2) / (a * g) := by
  have hder : HasDerivAt (fun a ↦ (2 - a) / (a * g) + r) _ a :=
    (((hasDerivAt_id' _).const_sub 2).fun_div ((hasDerivAt_id' _).mul_const g) (by positivity)).add_const r
  rw [hder.deriv]
  field_simp
  ring

end AccommodationAndHeatTransferThroughA
